import Mathlib

/-!
# Two derivatives for augmented plane waves in a lattice of spherical wells

Non-overlapping spheres of radius R form a simple cubic lattice with constant a. The potential is −V₀ inside them and zero outside. An augmented plane wave of energy E joins a plane wave continuously to the regular radial solutions at each sphere's surface.

The s-wave coefficients for wave numbers K₁ = 2π/a and 0 have a ratio of modulus |sin z / z|, where z = K₁R. The derivative of sin z / z is (z cos z − sin z)/z².

If E lies below the well's floor, the s-wave radial function is proportional to sinh(kr)/r. Here r is the distance from the sphere's centre (r = R at the surface), and k > 0 is defined by k² = −2mₑ(E + V₀)/ħ², with mₑ the electron mass. Derivatives are taken with respect to z and r, respectively.
-/

open Real

namespace TwoDerivativesForAugmentedPlaneWaves

/-- For z > 0, the expression z cos z − sin z, the numerator of the slope of sin z / z, has derivative −z sin z. -/
theorem deriv_of_sinc_slope_numerator (z : ℝ) (hz : 0 < z) :
    deriv (fun z ↦ z * cos z - sin z) z = (-z) * sin z := by
  have hder : HasDerivAt (fun z ↦ z * cos z - sin z) _ z :=
    ((hasDerivAt_id' _).fun_mul (hasDerivAt_id' _).cos).fun_sub (hasDerivAt_id' _).sin
  rw [hder.deriv]
  ring

/-- For r > 0 and k > 0, the s-wave radial function sinh(kr)/r for an energy below the well's floor has logarithmic derivative k coth(kr) − 1/r with respect to r. -/
theorem s_wave_log_derivative_below_well_floor (r k : ℝ) (hr : 0 < r) (hk : 0 < k) :
    deriv (fun r ↦ sinh (k * r) / r) r * r / sinh (k * r) = k * cosh (k * r) / sinh (k * r) - 1 / r := by
  have hder : HasDerivAt (fun r ↦ sinh (k * r) / r) _ r :=
    ((hasDerivAt_id' _).const_mul k).sinh.fun_div (hasDerivAt_id' _) (by positivity)
  rw [hder.deriv]
  field_simp

end TwoDerivativesForAugmentedPlaneWaves
